import Mathlib

/-!
# Critical oxygen separation and bond relaxation of a peroxide pair in an oxide semiconductor

Two oxygen atoms in an oxide semiconductor sit at z = ±dd/2; rho is the distance from their axis. Their 2p orbitals, assumed orthonormal and uncoupled from the host, lie Del below the conduction edge. The σ coupling is V = et·hb²/(mass·dd²), with et a positive dimensionless coefficient, hb the reduced Planck constant and mass the free-electron mass. The antibonding level σ* lies V−Del above the edge, meeting it at the critical separation d_c = hb·√(et/(mass·Del)).

The cores repel with energy Vz·(dz/dd)⁴ = V²/Vz, where dz<d_c is the relaxed peroxide bond length and Vz = V(dz). Levels fill at zero temperature up to the conduction edge. With σ, π and π* full, the grand potential, up to a common constant, is −2V+V²/Vz below d_c (σ* empty) and −2·Del+V²/Vz above d_c (σ* full).
-/

open Real

namespace CriticalOxygenSeparationAndBondRelaxation

/-- For the radial function g(r) = exp(−r), the p_z orbitals of the two atoms, both with their positive lobe along +z, take opposite values on the midplane z = 0 at any distance rho > 0 from the axis. -/
theorem pz_orbitals_opposite_on_midplane (dd rho : ℝ) (hdd : 0 < dd) (hrho : 0 < rho) :
    (0 + dd / 2) * exp (-√(rho ^ 2 + (0 + dd / 2) ^ 2)) = -((0 - dd / 2) * exp (-√(rho ^ 2 + (0 - dd / 2) ^ 2))) := by
  ring

/-- The energy V − Del of the σ* level, measured from the conduction edge, has derivative −2V/dd with respect to the separation dd. -/
theorem antibonding_level_slope (dd hb mass et Del : ℝ) (hdd : 0 < dd) (hhb : 0 < hb) (hmass : 0 < mass) (het : 0 < et)
    (hDel : 0 < Del) :
    deriv (fun dd ↦ et * hb ^ 2 / (mass * dd ^ 2) - Del) dd = (-2) * (et * hb ^ 2 / (mass * dd ^ 2)) / dd := by
  have hder : HasDerivAt (fun dd ↦ et * hb ^ 2 / (mass * dd ^ 2) - Del) _ dd :=
    ((hasDerivAt_const _ (et * hb ^ 2)).fun_div (((hasDerivAt_id' _).fun_pow 2).const_mul mass) (by positivity)).sub_const Del
  rw [hder.deriv]
  field_simp
  ring

/-- At the critical separation d_c, the derivative of the σ coupling V with respect to the separation is −2·Del/d_c. -/
theorem sigma_coupling_slope_at_critical_separation (hb mass et Del : ℝ) (hhb : 0 < hb) (hmass : 0 < mass) (het : 0 < et) (hDel : 0 < Del) :
    deriv (fun dd ↦ et * hb ^ 2 / (mass * dd ^ 2)) (hb * √(et / (mass * Del))) = (-2) * Del / (hb * √(et / (mass * Del))) := by
  have hder : HasDerivAt (fun dd ↦ et * hb ^ 2 / (mass * dd ^ 2)) _ (hb * √(et / (mass * Del))) :=
    (hasDerivAt_const _ (et * hb ^ 2)).fun_div (((hasDerivAt_id' _).fun_pow 2).const_mul mass) (by positivity)
  rw [hder.deriv]
  grind

/-- On the branch with σ* full, the force, defined as minus the derivative of the grand potential with respect to dd, equals 4V²/(Vz·dd), where V = Vz·dz²/dd². -/
theorem force_with_antibonding_level_full (dd Del Vz dz : ℝ) (hdd : 0 < dd) (hDel : 0 < Del) (hVz : 0 < Vz) (hdz : 0 < dz) :
    -deriv (fun dd ↦ (-2) * Del + Vz * (dz / dd) ^ 4) dd = 4 * (Vz * dz ^ 2 / dd ^ 2) ^ 2 / (Vz * dd) := by
  have hder : HasDerivAt (fun dd ↦ (-2) * Del + Vz * (dz / dd) ^ 4) _ dd :=
    ((((hasDerivAt_const _ dz).fun_div (hasDerivAt_id' _) (by positivity)).fun_pow 4).const_mul Vz).const_add ((-2) * Del)
  rw [hder.deriv]
  grind

/-- The grand potential at the critical separation, where V = Del, minus its value at the relaxed peroxide length, where V = Vz, equals (Vz − Del)²/Vz. -/
theorem grand_potential_rise_from_relaxed_to_critical_separation (Del Vz : ℝ) (hDel : 0 < Del) (hVz : 0 < Vz) :
    (-2) * Del + Del ^ 2 / Vz - ((-2) * Vz + Vz ^ 2 / Vz) = (Vz - Del) ^ 2 / Vz := by
  field_simp
  ring

end CriticalOxygenSeparationAndBondRelaxation
